import Mathlib

/-!
# Apparent figure of merit of a unipolar switch with substrate resistance

A vertical unipolar switch has a uniformly doped, fully ionised n-type drift layer on an n-type substrate. Field and current are one-dimensional, the junction is one-sided, and at breakdown the field falls from the critical field Ek at the junction to zero at the substrate. Only the drift layer and the substrate contribute resistance.

Vb is the blocking voltage, es the permittivity and ms the electron mobility of the drift layer, q the elementary charge, rs the substrate resistivity and ts the substrate thickness. The drift layer has donor density nS and thickness wS. Its material has the figure of merit BS = es·ms·Ek³. The apparent figure of merit bS is 4·Vb² divided by the sum of the specific drift and substrate resistances, wS/(q·ms·nS) + rs·ts. V0S = √(BS·rs·ts/4) is the blocking voltage at which these two resistances are equal.
-/

open Real

namespace ApparentFigureOfMeritOfA

/-- For the donor density es·Ek²/(2·q·Vb) and the thickness 2·Vb/Ek, the field drop q·nS·wS/es across the drift layer equals the critical field. -/
theorem field_drop_across_drift_layer_eq_critical_field (Vb Ek es q nS wS : ℝ) (hVb : 0 < Vb) (hEk : 0 < Ek) (hes : 0 < es) (hq : 0 < q)
    (enS : nS = es * Ek ^ 2 / (2 * q * Vb)) (ewS : wS = 2 * Vb / Ek) :
    q * nS * wS / es = Ek := by
  subst ewS enS
  field_simp

/-- The apparent figure of merit equals the figure of merit of the drift material divided by 1 + (V0S/Vb)². -/
theorem apparent_figure_of_merit_eq (Vb Ek es ms rs ts q BS V0S nS wS bS : ℝ) (hVb : 0 < Vb) (hEk : 0 < Ek) (hes : 0 < es)
    (hms : 0 < ms) (hrs : 0 < rs) (hts : 0 < ts) (hq : 0 < q) (eBS : BS = es * ms * Ek ^ 3)
    (eV0S : V0S = √(BS * rs * ts / 4)) (enS : nS = es * Ek ^ 2 / (2 * q * Vb))
    (ewS : wS = 2 * Vb / Ek) (ebS : bS = 4 * Vb ^ 2 / (wS / (q * ms * nS) + rs * ts)) :
    bS = BS / (1 + (V0S / Vb) ^ 2) := by
  subst ebS ewS enS eV0S eBS
  field_simp
  rw [Real.sq_sqrt (by positivity)]
  ring

/-- The derivative of the logarithm of the apparent figure of merit with respect to the logarithm of the blocking voltage is 2·(V0S/Vb)²/(1 + (V0S/Vb)²). Donor density and thickness of the drift layer vary with the blocking voltage, while the critical field, the permittivity, the mobility and the substrate stay fixed. -/
theorem log_log_slope_of_apparent_figure_of_merit (Vb Ek es ms rs ts q BS V0S nS wS bS : ℝ) (hVb : 0 < Vb) (hEk : 0 < Ek) (hes : 0 < es)
    (hms : 0 < ms) (hrs : 0 < rs) (hts : 0 < ts) (hq : 0 < q) (eBS : BS = es * ms * Ek ^ 3)
    (eV0S : V0S = √(BS * rs * ts / 4)) (enS : nS = es * Ek ^ 2 / (2 * q * Vb))
    (ewS : wS = 2 * Vb / Ek) (ebS : bS = 4 * Vb ^ 2 / (wS / (q * ms * nS) + rs * ts)) :
    Vb * deriv (fun Vb ↦ 4 * Vb ^ 2 / (2 * Vb / Ek / (q * ms * (es * Ek ^ 2 / (2 * q * Vb))) + rs * ts)) Vb / bS = 2 * (V0S / Vb) ^ 2 / (1 + (V0S / Vb) ^ 2) := by
  subst ebS ewS enS eV0S eBS
  have hder : HasDerivAt (fun Vb ↦ 4 * Vb ^ 2 / (2 * Vb / Ek / (q * ms * (es * Ek ^ 2 / (2 * q * Vb))) + rs * ts)) _ Vb :=
    (((hasDerivAt_id' _).fun_pow 2).const_mul 4).fun_div (((((hasDerivAt_id' _).const_mul 2).div_const Ek).fun_div (((hasDerivAt_const _ (es * Ek ^ 2)).fun_div ((hasDerivAt_id' _).const_mul (2 * q)) (by positivity)).const_mul (q * ms)) (by positivity)).add_const (rs * ts)) (by positivity)
  rw [hder.deriv]
  field_simp
  rw [Real.sq_sqrt (by positivity)]
  ring

/-- The apparent figure of merit divided by 1 − bS·rs·ts/(4·Vb²) equals the figure of merit of the drift material, provided this divisor is nonzero. -/
theorem drift_figure_of_merit_from_apparent (Vb Ek es ms rs ts q BS nS wS bS : ℝ) (hVb : 0 < Vb) (hEk : 0 < Ek) (hes : 0 < es)
    (hms : 0 < ms) (hrs : 0 < rs) (hts : 0 < ts) (hq : 0 < q)
    (hne : 1 - bS * rs * ts / (4 * Vb ^ 2) ≠ 0) (eBS : BS = es * ms * Ek ^ 3)
    (enS : nS = es * Ek ^ 2 / (2 * q * Vb)) (ewS : wS = 2 * Vb / Ek)
    (ebS : bS = 4 * Vb ^ 2 / (wS / (q * ms * nS) + rs * ts)) :
    bS / (1 - bS * rs * ts / (4 * Vb ^ 2)) = BS := by
  subst ebS ewS enS eBS
  field_simp
  ring

end ApparentFigureOfMeritOfA
